import Mathlib

/-!
# Growth rates of hemispherical islands during ripening

Hemispherical Cu islands on SiO₂ exchange atoms through a quasi-steady adatom layer. An island has base radius x. The mean adatom density is cb, the density at the island's perimeter is cr, and d is the adatom diffusivity. The constant z is the logarithm of the ratio of outer capture radius to x. In the density profile, y is the distance from the island's centre; in the growth rates, y is the critical radius, at which an island neither grows nor shrinks.

The equilibrium density at the perimeter is taken as c₀(1 + λ/x), with c₀ the density beside a very large island and λ a capillary length. With atomic volume Ω and attachment speed k, the coefficient w is k·c₀·Ω·λ for perimeter attachment and d·c₀·Ω·λ/z for surface diffusion.
-/

open Real

namespace GrowthRatesOfHemisphericalIslandsDuring

/-- For the logarithmic adatom density profile around an island, the perimeter length times the diffusivity times the density gradient at the perimeter equals 2πd(cb − cr)/z. -/
theorem diffusive_inflow_from_logarithmic_density_profile (x d cb cr z : ℝ) (hx : 0 < x) (hd : 0 < d) (hcb : 0 < cb) (hcr : 0 < cr) (hz : 0 < z) :
    2 * π * x * d * deriv (fun y ↦ cr + (cb - cr) * log (y / x) / z) x = 2 * π * d * (cb - cr) / z := by
  have hder : HasDerivAt (fun y ↦ cr + (cb - cr) * log (y / x) / z) _ x :=
    (((((hasDerivAt_id' _).div_const x).log (by positivity)).const_mul (cb - cr)).div_const z).const_add cr
  rw [hder.deriv]
  field_simp

/-- Dividing the attachment-limited volume gain per time by the derivative of the hemisphere's volume with respect to its radius gives the radius growth rate (w/x²)(x/y − 1). -/
theorem radius_growth_rate_for_perimeter_attachment (x y w : ℝ) (hx : 0 < x) (hy : 0 < y) (hw : 0 < w)
    (hne : deriv (fun x ↦ 2 * π * x ^ 3 / 3) x ≠ 0) :
    2 * π * x * w * (1 / y - 1 / x) / deriv (fun x ↦ 2 * π * x ^ 3 / 3) x = w / x ^ 2 * (x / y - 1) := by
  have hder : HasDerivAt (fun x ↦ 2 * π * x ^ 3 / 3) _ x :=
    (((hasDerivAt_id' _).fun_pow 3).const_mul (2 * π)).div_const 3
  rw [hder.deriv]
  field_simp
  ring

/-- Dividing the diffusion-limited volume gain per time by the derivative of the hemisphere's volume with respect to its radius gives the radius growth rate (w/x³)(x/y − 1). -/
theorem radius_growth_rate_for_surface_diffusion (x y w : ℝ) (hx : 0 < x) (hy : 0 < y) (hw : 0 < w)
    (hne : deriv (fun x ↦ 2 * π * x ^ 3 / 3) x ≠ 0) :
    2 * π * w * (1 / y - 1 / x) / deriv (fun x ↦ 2 * π * x ^ 3 / 3) x = w / x ^ 3 * (x / y - 1) := by
  have hder : HasDerivAt (fun x ↦ 2 * π * x ^ 3 / 3) _ x :=
    (((hasDerivAt_id' _).fun_pow 3).const_mul (2 * π)).div_const 3
  rw [hder.deriv]
  field_simp
  ring

end GrowthRatesOfHemisphericalIslandsDuring
